import Mathlib

/-!
# Algebraic steps in the Buckingham–Gunton inequalities for the Ising ferromagnet

An Ising ferromagnet on a hypercubic lattice of dimension d (dd) has coupling K (k) and field h (x), in units of k_BT, magnetisation m and susceptibility χ=∂m/∂h. With t=1−T/T_c, assume m∝h^(1/δ) at t=0, and m∝t^β, χ∝t^(−γ′) at h=0⁺; dl, bs, gs denote δ, β, γ′. Critical correlations are assumed to decay with distance as r^(−p), where p=d−2+η.

The critical mean square magnetisation per spin of a cube of side L is at most U=m²+χ/L^d. Its logarithmic slope is σ=−∂lnU/∂lnL=d/(1+z), where z=(L/ℓ)^d and ℓ^d=χ/m². Along the two paths, m²ℓ^p scales as h^a and t^b, with a=2/δ−p(δ+1)/(dδ) and b=2β−p(2β+γ′)/d. The bound requires a≤0 and b≤0, giving the first and second Buckingham–Gunton inequalities, 2−η≤d(δ−1)/(δ+1) and 2−η≤dγ′/(2β+γ′). The first reads η≥η_min(δ)=2−d+2d/(δ+1).

At large field, reversed spins are dilute, with weight w=exp(−2h−4dK), and m=1−2w to first order.
-/

open Real

namespace AlgebraicStepsInTheBuckinghamGunton

/-- The logarithmic slope σ = d/(1+z) of the block bound has derivative −d with respect to z = (L/ℓ)^d at z = 0, the limit of small blocks. -/
theorem block_bound_slope_first_order_coefficient (dd : ℝ) (hdd : 0 < dd) :
    deriv (fun z ↦ dd / (1 + z)) 0 = -dd := by
  have hder : HasDerivAt (fun z ↦ dd / (1 + z)) _ 0 :=
    (hasDerivAt_const _ dd).fun_div ((hasDerivAt_id' _).const_add 1) (by positivity)
  rw [hder.deriv]
  ring

/-- If η = 2 − d(δ−1)/(δ+1), so that the first inequality is an equality, then p(δ+1)/(dδ) = 2/δ. That is, the field exponent a is zero. -/
theorem field_exponent_vanishes_at_first_equality (dd dl : ℝ) (hdd : 0 < dd) (hdl : 0 < dl) :
    (dd - 2 + (2 - dd * (dl - 1) / (dl + 1))) * (dl + 1) / (dd * dl) = 2 / dl := by
  field_simp
  ring

/-- If η = 2 − dγ′/(2β+γ′), so that the second inequality is an equality, then p(2β+γ′)/d = 2β. That is, the temperature exponent b is zero. -/
theorem temperature_exponent_vanishes_at_second_equality (bs gs dd : ℝ) (hbs : 0 < bs) (hgs : 0 < gs) (hdd : 0 < dd) :
    (dd - 2 + (2 - dd * gs / (2 * bs + gs))) * (2 * bs + gs) / dd = 2 * bs := by
  field_simp
  ring

/-- For the dilute-limit magnetisation m = 1 − 2w with w = exp(−2h − 4dK), the susceptibility ∂m/∂h divided by w equals 4. -/
theorem dilute_susceptibility_is_four_times_weight (x k dd : ℝ) (hx : 0 < x) (hk : 0 < k) (hdd : 0 < dd) :
    deriv (fun x ↦ 1 - 2 * exp ((-2) * x - 4 * dd * k)) x / exp ((-2) * x - 4 * dd * k) = 4 := by
  have hder : HasDerivAt (fun x ↦ 1 - 2 * exp ((-2) * x - 4 * dd * k)) _ x :=
    ((((hasDerivAt_id' _).const_mul (-2)).sub_const (4 * dd * k)).exp.const_mul 2).const_sub 1
  rw [hder.deriv]
  field_simp
  ring

/-- Evaluated at δ′ = 1 + γ′/β, the function η_min equals 2 − dγ′/(2β+γ′), the lower bound on η in the second inequality. -/
theorem second_bound_is_eta_min_at_effective_delta (bs gs dd : ℝ) (hbs : 0 < bs) (hgs : 0 < gs) (hdd : 0 < dd) :
    2 - dd + 2 * dd / (1 + gs / bs + 1) = 2 - dd * gs / (2 * bs + gs) := by
  field_simp
  ring

/-- For d ≠ 2, the value δ₀ = (d+2)/(d−2) satisfies 2d/(δ₀+1) = d − 2. That is, η_min(δ₀) = 0. -/
theorem eta_min_vanishes_at_delta_zero (dd : ℝ) (hdd : 0 < dd) (hne : (dd + 2) / (dd - 2) + 1 ≠ 0) (hne1 : dd - 2 ≠ 0) :
    2 * dd / ((dd + 2) / (dd - 2) + 1) = dd - 2 := by
  grind

end AlgebraicStepsInTheBuckinghamGunton
